import Mathlib

/-!
# Contact resistance of a graphene electrode overlapping monolayer MoS₂

A graphene strip overlaps a MoS₂ strip of equal width W from x = 0 to x = D. A steady current I enters through the MoS₂ at x = 0 and leaves through the graphene at x = D. Both are uniform ohmic sheets, with sheet resistances rs (MoS₂) and rm (graphene) and potentials Vs and Vm. The interface current density is (Vs − Vm)/ρc, with contact resistivity ρc; no current crosses either sheet's end edge. Both ss and st denote rs + rm, gg is √(rs·rm), ell is the transfer length √(ρc/ss), and y stands for cosh(D/ell). Closed forms are taken as given for isym and imsym, the fractions of I in the MoS₂ and the graphene at x; for usym = W(Vs − Vm)/I; and for rsym = R·W, with contact resistance R = [Vs(0) − Vm(D)]/I.
-/

open Real

namespace ContactResistanceOfAGrapheneElectrode

/-- The closed forms for the fractions of the current in the MoS₂ and in the graphene add up to 1. -/
theorem sheet_current_fractions_sum_to_one (x D ell rs rm ss imsym isym : ℝ) (hx : 0 < x) (hD : 0 < D) (hell : 0 < ell)
    (hrs : 0 < rs) (hrm : 0 < rm) (ess : ss = rs + rm)
    (eimsym : imsym = (rs - (rs * sinh ((D - x) / ell) - rm * sinh (x / ell)) / sinh (D / ell)) / ss)
    (eisym : isym = (rm + (rs * sinh ((D - x) / ell) - rm * sinh (x / ell)) / sinh (D / ell)) / ss) :
    isym + imsym = 1 := by
  subst eisym eimsym ess
  field_simp
  ring

/-- The x-derivative of the MoS₂ current fraction, multiplied by −ss·ell² (that is, −ρc), equals the closed form usym for the scaled interface voltage W(Vs − Vm)/I. -/
theorem interface_voltage_from_mos2_current_gradient (x D ell rs rm ss usym : ℝ) (hx : 0 < x) (hD : 0 < D) (hell : 0 < ell) (hrs : 0 < rs)
    (hrm : 0 < rm) (ess : ss = rs + rm)
    (eusym : usym = ell * (rs * cosh ((D - x) / ell) + rm * cosh (x / ell)) / sinh (D / ell)) :
    (-ss) * ell ^ 2 * deriv (fun x ↦ (rm + (rs * sinh ((D - x) / ell) - rm * sinh (x / ell)) / sinh (D / ell)) / (rs + rm)) x = usym := by
  subst eusym ess
  have hder : HasDerivAt (fun x ↦ (rm + (rs * sinh ((D - x) / ell) - rm * sinh (x / ell)) / sinh (D / ell)) / (rs + rm)) _ x :=
    (((((((hasDerivAt_id' _).const_sub D).div_const ell).sinh.const_mul rs).fun_sub (((hasDerivAt_id' _).div_const ell).sinh.const_mul rm)).div_const (sinh (D / ell))).const_add rm).div_const (rs + rm)
  rw [hder.deriv]
  field_simp
  ring

/-- The x-derivative of the closed form for W(Vs − Vm)/I equals −rs·isym + rm·imsym, the difference of the scaled ohmic potential gradients in the MoS₂ and the graphene. -/
theorem interface_voltage_gradient_eq_ohmic_gradient_difference (x D ell rs rm ss imsym isym : ℝ) (hx : 0 < x) (hD : 0 < D) (hell : 0 < ell)
    (hrs : 0 < rs) (hrm : 0 < rm) (ess : ss = rs + rm)
    (eimsym : imsym = (rs - (rs * sinh ((D - x) / ell) - rm * sinh (x / ell)) / sinh (D / ell)) / ss)
    (eisym : isym = (rm + (rs * sinh ((D - x) / ell) - rm * sinh (x / ell)) / sinh (D / ell)) / ss) :
    deriv (fun x ↦ ell * (rs * cosh ((D - x) / ell) + rm * cosh (x / ell)) / sinh (D / ell)) x = (-rs) * isym + rm * imsym := by
  subst eisym eimsym ess
  have hder : HasDerivAt (fun x ↦ ell * (rs * cosh ((D - x) / ell) + rm * cosh (x / ell)) / sinh (D / ell)) _ x :=
    ((((((hasDerivAt_id' _).const_sub D).div_const ell).cosh.const_mul rs).fun_add (((hasDerivAt_id' _).div_const ell).cosh.const_mul rm)).const_mul ell).div_const (sinh (D / ell))
  rw [hder.deriv]
  field_simp
  ring

/-- The expression for R·W along the path that crosses the interface at x = 0 and then follows the graphene to x = D equals the closed form rsym, a parallel-sheet term rs·rm·D/ss plus a transfer term. -/
theorem resistance_along_graphene_path_eq_closed_form (D ell rs rm ss rsym : ℝ) (hD : 0 < D) (hell : 0 < ell) (hrs : 0 < rs) (hrm : 0 < rm)
    (ess : ss = rs + rm)
    (ersym : rsym = rs * rm * D / ss + ell * ((rs ^ 2 + rm ^ 2) * cosh (D / ell) + 2 * rs * rm) / (ss * sinh (D / ell))) :
    rs * rm * D / ss + ell * (ss * (rs * cosh (D / ell) + rm) - rm * (rs - rm) * (cosh (D / ell) - 1)) / (ss * sinh (D / ell)) = rsym := by
  subst ersym ess
  ring

/-- With rs and rm exchanged, the unsimplified bracket in the numerator of the transfer term reads ss·(rs + rm·y) + rs·(rs − rm)·(y − 1). It equals the symmetric form (rs² + rm²)·y + 2·rs·rm. -/
theorem transfer_bracket_with_sheets_exchanged (rs rm y ss : ℝ) (hrs : 0 < rs) (hrm : 0 < rm) (hy : 0 < y) (ess : ss = rs + rm) :
    ss * (rs + rm * y) + rs * (rs - rm) * (y - 1) = (rs ^ 2 + rm ^ 2) * y + 2 * rs * rm := by
  subst ess
  ring

/-- For the value 1 + st/gg, which cosh(D/ell) takes at the overlap of least resistance, the square minus one equals st·(st + 2·gg)/gg². -/
theorem cosh_sq_sub_one_at_optimal_overlap (st gg : ℝ) (hst : 0 < st) (hgg : 0 < gg) :
    (1 + st / gg) ^ 2 - 1 = st * (st + 2 * gg) / gg ^ 2 := by
  field_simp
  ring

/-- The bracket of the transfer term, written as (st² − 2·gg²)·cosh(D/ell) + 2·gg², equals st·(st + 2·gg)·(st − gg)/gg when 1 + st/gg is put in place of cosh(D/ell). -/
theorem transfer_bracket_at_optimal_overlap (st gg : ℝ) (hst : 0 < st) (hgg : 0 < gg) :
    (st ^ 2 - 2 * gg ^ 2) * (1 + st / gg) + 2 * gg ^ 2 = st * (st + 2 * gg) * (st - gg) / gg := by
  field_simp
  ring

/-- With rm set to 0, so that the graphene is an equipotential, the closed form for R·W reduces to rs·ell·coth(D/ell). -/
theorem resistance_with_equipotential_electrode (D ell rs : ℝ) (hD : 0 < D) (hell : 0 < ell) (hrs : 0 < rs) (hne : rs + 0 ≠ 0)
    (hne1 : (rs + 0) * sinh (D / ell) ≠ 0) :
    rs * 0 * D / (rs + 0) + ell * ((rs ^ 2 + 0 ^ 2) * cosh (D / ell) + 2 * rs * 0) / ((rs + 0) * sinh (D / ell)) = rs * ell * cosh (D / ell) / sinh (D / ell) := by
  field_simp
  ring

end ContactResistanceOfAGrapheneElectrode
